import Mathlib

/-!
# Interface traps in charge pumping: occupancy during a pulse edge and the pumped charge

In charge pumping, a silicon MOSFET's gate is pulsed between inversion and accumulation. Each independent interface trap holds one electron or none, with electron emission rate en and hole emission rate ep. While the gate voltage lies between threshold and flat band, capture is assumed absent, so the electron occupancy θ obeys dθ/dt = ep − (en + ep)θ. Traps enter this interval filled on the falling edge and empty on the rising edge. In the first two theorems, t is the time since entry.

In the third theorem, t is the interval's whole duration on the falling edge (the electron emission time), and ths is its duration on the rising edge (the hole emission time). For √(en·ep)·t ≪ 1 and √(en·ep)·ths ≪ 1, the number of electrons a trap pumps per cycle is approximately w = exp(−en·t) + exp(−ep·ths) − 1, taken here as given.
-/

open Real

namespace InterfaceTrapsInChargePumpingOccupancy

/-- The falling-edge occupancy θ(t) = ep/(en + ep) + en/(en + ep)·exp(−(en + ep)t) satisfies the capture-free rate equation dθ/dt = ep − (en + ep)θ. -/
theorem falling_edge_occupancy_solves_rate_equation (en ep t : ℝ) (hen : 0 < en) (hep : 0 < ep) (ht : 0 < t) :
    deriv (fun t ↦ ep / (en + ep) + en / (en + ep) * exp ((-(en + ep)) * t)) t = ep - (en + ep) * (ep / (en + ep) + en / (en + ep) * exp ((-(en + ep)) * t)) := by
  have hder : HasDerivAt (fun t ↦ ep / (en + ep) + en / (en + ep) * exp ((-(en + ep)) * t)) _ t :=
    (((hasDerivAt_id' _).const_mul (-(en + ep))).exp.const_mul (en / (en + ep))).const_add (ep / (en + ep))
  rw [hder.deriv]
  field_simp
  ring

/-- The rising-edge occupancy θ(t) = ep/(en + ep)·[1 − exp(−(en + ep)t)] satisfies the capture-free rate equation dθ/dt = ep − (en + ep)θ. -/
theorem rising_edge_occupancy_solves_rate_equation (en ep t : ℝ) (hen : 0 < en) (hep : 0 < ep) (ht : 0 < t) :
    deriv (fun t ↦ ep / (en + ep) * (1 - exp ((-(en + ep)) * t))) t = ep - (en + ep) * (ep / (en + ep) * (1 - exp ((-(en + ep)) * t))) := by
  have hder : HasDerivAt (fun t ↦ ep / (en + ep) * (1 - exp ((-(en + ep)) * t))) _ t :=
    (((hasDerivAt_id' _).const_mul (-(en + ep))).exp.const_sub 1).const_mul (ep / (en + ep))
  rw [hder.deriv]
  field_simp
  ring

/-- At fixed hole emission time ths, the approximate number w of electrons pumped per cycle varies with the electron emission time t as t·∂w/∂t = −u·exp(−u), where u = en·t. -/
theorem pumped_charge_derivative_wrt_log_electron_emission_time (en ep t ths : ℝ) (hen : 0 < en) (hep : 0 < ep) (ht : 0 < t) (hths : 0 < ths) :
    t * deriv (fun t ↦ exp ((-en) * t) + exp ((-ep) * ths) - 1) t = (-en) * t * exp ((-en) * t) := by
  have hder : HasDerivAt (fun t ↦ exp ((-en) * t) + exp ((-ep) * ths) - 1) _ t :=
    (((hasDerivAt_id' _).const_mul (-en)).exp.add_const (exp ((-ep) * ths))).sub_const 1
  rw [hder.deriv]
  ring

end InterfaceTrapsInChargePumpingOccupancy
